import Mathlib

/-!
# The zero-point parameter of the SU(N) Stratonovich–Weyl spin mapping

An N-level system is mapped to functions of a unit vector c by the kernel r|c⟩⟨c| + (1 − r)𝟙/N, with r > 0. Two kernels with parameters r and r′ are dual, meaning that integrals of products of their functions reproduce traces of operator products, when rr′ = N + 1. The self-dual W kernel has r = √(N + 1). The Cartesian variables xₖ + ipₖ = √(2r) cₖ lie on a sphere of squared radius 2r = 2 + Nγ, where γ = 2(r − 1)/N is the zero-point parameter.

In the theorems, n is N, treated as any positive real number; rr is the single parameter r; g1 is its γ; g2 is the γ of the dual kernel, with r′ = (n + 1)/rr; and gw is the γ of the W kernel. The formulas for g1, g2 and gw are hypotheses.
-/

open Real

namespace TheZeroPointParameterOfThe

/-- For the W kernel, the squared radius 2 + Nγ of the sphere equals 2√(N + 1). -/
theorem self_dual_squared_radius (n gw : ℝ) (hn : 0 < n) (egw : gw = 2 * (√(n + 1) - 1) / n) :
    2 + n * gw = 2 * √(n + 1) := by
  subst egw
  field_simp
  ring

/-- The zero-point parameters γ and γ′ of dual kernels, with parameters r > 0 and (N + 1)/r, satisfy 2(γ + γ′) + Nγγ′ = 4. -/
theorem dual_zero_point_parameters_relation (n rr g1 g2 : ℝ) (hn : 0 < n) (hrr : 0 < rr) (eg1 : g1 = 2 * (rr - 1) / n)
    (eg2 : g2 = 2 * ((n + 1) / rr - 1) / n) :
    2 * (g1 + g2) + n * g1 * g2 = 4 := by
  subst eg2 eg1
  field_simp
  ring

/-- The zero-point parameter of the W kernel satisfies Nγ² + 4γ = 4. -/
theorem self_dual_zero_point_parameter_satisfies_quadratic (n gw : ℝ) (hn : 0 < n) (egw : gw = 2 * (√(n + 1) - 1) / n) :
    n * gw ^ 2 + 4 * gw = 4 := by
  subst egw
  grind

/-- The zero-point parameter of the W kernel, 2(√(N + 1) − 1)/N, equals 2/(√(N + 1) + 1). -/
theorem self_dual_zero_point_parameter_eq_two_div_sqrt_add_one (n gw : ℝ) (hn : 0 < n) (egw : gw = 2 * (√(n + 1) - 1) / n) :
    gw = 2 / (√(n + 1) + 1) := by
  subst egw
  grind

end TheZeroPointParameterOfThe
